import Mathlib

/-!
# Dividing a resistance between pad diodes and a shared clamp

Each of N pads of a chip has a diode to the supply rail, and one transistor clamp joins the rail to ground. A discharge passes through one diode and then the clamp, so their conducting-state resistances add. The area of each device is taken as inversely proportional to its resistance, with the product of resistance and area equal to A_d for one diode and A_c for the clamp. Then a = √(N·A_d) and b = √A_c, and the total area counts all N diodes and the clamp.

In the first theorem, u is the resistance of one diode and w that of the clamp. In the second, x is the resistance of one diode and g the fixed sum of the diode and clamp resistances. In the third, x is the diode resistance divided by that sum.
-/

open Real

namespace DividingAResistanceBetweenPadDiodes

/-- The total area of the diodes and the clamp, minus (a + b)²/(u + w), equals (a·w − b·u)²/((u + w)·u·w). -/
theorem total_area_sub_minimum_eq_square_term (a b u w : ℝ) (ha : 0 < a) (hb : 0 < b) (hu : 0 < u) (hw : 0 < w) :
    a ^ 2 / u + b ^ 2 / w - (a + b) ^ 2 / (u + w) = (a * w - b * u) ^ 2 / ((u + w) * u * w) := by
  field_simp
  ring

/-- With the sum g of the two resistances fixed, the derivative of the total area with respect to the diode resistance x is −a²/x² + b²/(g − x)². -/
theorem deriv_total_area_wrt_diode_resistance (a b x g : ℝ) (ha : 0 < a) (hb : 0 < b) (hx : 0 < x) (hg : 0 < g) (hne : g - x ≠ 0)
    (hne1 : (g - x) ^ 2 ≠ 0) :
    deriv (fun x ↦ a ^ 2 / x + b ^ 2 / (g - x)) x = (-a ^ 2) / x ^ 2 + b ^ 2 / (g - x) ^ 2 := by
  have hder : HasDerivAt (fun x ↦ a ^ 2 / x + b ^ 2 / (g - x)) _ x :=
    ((hasDerivAt_const _ (a ^ 2)).fun_div (hasDerivAt_id' _) (by positivity)).fun_add ((hasDerivAt_const _ (b ^ 2)).fun_div ((hasDerivAt_id' _).const_sub g) hne)
  rw [hder.deriv]
  ring

/-- If the diode has the share x of the summed resistance, the relative excess of the total area over (a + b)² divided by that sum is (x − x*)²/(x·(1 − x)), where x* = a/(a + b). -/
theorem relative_excess_area_of_diode_share (a b x : ℝ) (ha : 0 < a) (hb : 0 < b) (hx : 0 < x) (hne : 1 - x ≠ 0)
    (hne1 : x * (1 - x) ≠ 0) :
    (a ^ 2 / x + b ^ 2 / (1 - x)) / (a + b) ^ 2 - 1 = (x - a / (a + b)) ^ 2 / (x * (1 - x)) := by
  field_simp
  ring

end DividingAResistanceBetweenPadDiodes
